import Mathlib

/-!
# Gently ridged conductor: depth antiderivative of the field and the error ratio of the area rule

A metal of skin depth δ fills z > et·a·cos(kx), where et marks the order in ridge height. The normalized magnetic field u along the ridges obeys ∇²u = κ²u, with κ = (1+i)/δ and u = 1 on the surface. Its ripple decays as exp(−qz), where q = √(k²+κ²).

In the first theorem, x is the phase kx and z the depth. K and Q stand for the complex κ and q but are taken as positive reals. uu is the flat-surface field plus the first-order ripple plus the averaged second-order field, whose amplitude is et²·Cmean.

In the second, b = δ·Im q, so k²δ² = 1/b² − b². For rms height h, the relative excess loss is (2h²/δ²)(1−b) to second order, whereas the area rule (loss proportional to surface area) gives (2h²/δ²)·k²δ²/4. These expressions are premises.
-/

open Real

namespace GentlyRidgedConductorDepthAntiderivativeOf

/-- For positive x, z, a, K and Q, let uu = exp(−Kz) + et·K·a·cos(x)·exp(−Qz) + et²·Cmean·exp(−Kz), with Cmean = KQa²/2 − K²a²/4. Dividing each term by its decay rate, K or Q, gives a function whose derivative with respect to z is −uu. -/
theorem field_is_minus_depth_derivative_of_terms_over_decay_rates (x z a K Q et Cmean uu : ℝ) (hx : 0 < x) (hz : 0 < z) (ha : 0 < a) (hK : 0 < K)
    (hQ : 0 < Q) (eCmean : Cmean = K * Q * a ^ 2 / 2 - K ^ 2 * (a ^ 2 / 2) / 2)
    (euu : uu = exp ((-K) * z) + et * K * a * cos x * exp ((-Q) * z) + et ^ 2 * Cmean * exp ((-K) * z)) :
    -deriv (fun z ↦ exp ((-K) * z) / K + et * K * a * cos x * exp ((-Q) * z) / Q + et ^ 2 * (K * Q * a ^ 2 / 2 - K ^ 2 * (a ^ 2 / 2) / 2) * exp ((-K) * z) / K) z = uu := by
  subst euu eCmean
  have hder : HasDerivAt (fun z ↦ exp ((-K) * z) / K + et * K * a * cos x * exp ((-Q) * z) / Q + et ^ 2 * (K * Q * a ^ 2 / 2 - K ^ 2 * (a ^ 2 / 2) / 2) * exp ((-K) * z) / K) _ z :=
    ((((hasDerivAt_id' _).const_mul (-K)).exp.div_const K).fun_add ((((hasDerivAt_id' _).const_mul (-Q)).exp.const_mul (et * K * a * cos x)).div_const Q)).fun_add ((((hasDerivAt_id' _).const_mul (-K)).exp.const_mul (et ^ 2 * (K * Q * a ^ 2 / 2 - K ^ 2 * (a ^ 2 / 2) / 2))).div_const K)
  rw [hder.deriv]
  field_simp
  ring

/-- For b > 0 and b ≠ 1, the ratio of the area-rule excess loss to the second-order excess loss, ((1/b² − b²)/4)/(1 − b), equals (1 + b)(1 + b²)/(4b²). -/
theorem area_rule_to_second_order_excess_loss_ratio (b : ℝ) (hb : 0 < b) (hne : 1 - b ≠ 0) :
    (1 / b ^ 2 - b ^ 2) / 4 / (1 - b) = (1 + b) * (1 + b ^ 2) / (4 * b ^ 2) := by
  field_simp
  ring

end GentlyRidgedConductorDepthAntiderivativeOf
